import Mathlib

/-!
# Misfit of six-sector rings of twinned tin as a function of the axial ratio

β-Sn is modelled as a tetragonal crystal with edges a, a, c and axial ratio r = c/a, where 1/3 < r < 1. Six sectors of this crystal meet along a common [010] line and are joined by twin walls, either all of the family {101} or all of the family {301}. Each sector takes up the acute angle between the c-axes of neighbouring sectors: 2 arctan r for {101} walls and 2 arctan(1/(3r)) for {301} walls. The misfit of a ring is the full turn 2π minus the sum of its six sector angles, in radians. A positive misfit is an open gap, a negative one an overlap. The misfits are thus 2π − 12 arctan r for {101} walls and 2π − 12 arctan(1/(3r)) for {301} walls.
-/

open Real

namespace MisfitOfSixSectorRingsOf

/-- The derivative of the misfit of the six-sector ring with {101} walls with respect to the axial ratio r is −12/(1 + r²). -/
theorem deriv_misfit_101_ring_wrt_axial_ratio (r : ℝ) (hr : 0 < r) :
    deriv (fun r ↦ 2 * π - 12 * arctan r) r = (-12) / (1 + r ^ 2) := by
  have hder : HasDerivAt (fun r ↦ 2 * π - 12 * arctan r) _ r :=
    ((hasDerivAt_id' _).arctan.const_mul 12).const_sub (2 * π)
  rw [hder.deriv]
  ring

/-- The derivative of the misfit of the six-sector ring with {301} walls with respect to the axial ratio r is 36/(1 + 9r²). -/
theorem deriv_misfit_301_ring_wrt_axial_ratio (r : ℝ) (hr : 0 < r) :
    deriv (fun r ↦ 2 * π - 12 * arctan (1 / (3 * r))) r = 36 / (1 + 9 * r ^ 2) := by
  have hder : HasDerivAt (fun r ↦ 2 * π - 12 * arctan (1 / (3 * r))) _ r :=
    (((hasDerivAt_const _ 1).fun_div ((hasDerivAt_id' _).const_mul 3) (by positivity)).arctan.const_mul 12).const_sub (2 * π)
  rw [hder.deriv]
  field_simp
  ring

end MisfitOfSixSectorRingsOf
